import Mathlib

/-!
# Sideband amplitudes for tunnelling through an oscillating barrier

An electron of mass m and energy E tunnels through a smooth barrier V(x), modulated uniformly by V₁ cos ωt. To first order in V₁, the sideband at energy E + σħω (σ = ±1) is φ_σψ, where ψ is the static wave. Assume semiclassical decay, ψ′/ψ = −κ with κ = √(2m(V − E))/ħ, and drop φ_σ″ against 2κφ_σ′ (primes denote x-derivatives). With the time variable s defined by ds = m dx/(ħκ) and s = 0 at the barrier entrance, the sideband equation becomes

ħ dφ_σ/ds = σħω φ_σ − V₁/2.

The factor φ_σ is taken to vanish at the entrance. The theorems check the explicit solution for each sideband. In them, s is this time variable, om is the angular frequency ω, vv is the modulation amplitude V₁, and hb is ħ; all four are positive.
-/

open Real

namespace SidebandAmplitudesForTunnellingThroughAn

/-- For the sideband at E + ħω, the factor φ₊(s) = −V₁/(2ħω) · (exp(ωs) − 1) satisfies ħ dφ₊/ds = ħω φ₊ − V₁/2 for s > 0. -/
theorem upper_sideband_factor_solves_sideband_equation (s om vv hb : ℝ) (hs : 0 < s) (hom : 0 < om) (hvv : 0 < vv) (hhb : 0 < hb) :
    hb * deriv (fun s ↦ (-vv) / (2 * hb * om) * (exp (om * s) - 1)) s = hb * om * ((-vv) / (2 * hb * om) * (exp (om * s) - 1)) - vv / 2 := by
  have hder : HasDerivAt (fun s ↦ (-vv) / (2 * hb * om) * (exp (om * s) - 1)) _ s :=
    (((hasDerivAt_id' _).const_mul om).exp.sub_const 1).const_mul ((-vv) / (2 * hb * om))
  rw [hder.deriv]
  field_simp
  ring

/-- For the sideband at E − ħω, the factor φ₋(s) = V₁/(2ħω) · (exp(−ωs) − 1) satisfies ħ dφ₋/ds = −ħω φ₋ − V₁/2 for s > 0. -/
theorem lower_sideband_factor_solves_sideband_equation (s om vv hb : ℝ) (hs : 0 < s) (hom : 0 < om) (hvv : 0 < vv) (hhb : 0 < hb) :
    hb * deriv (fun s ↦ vv / (2 * hb * om) * (exp ((-om) * s) - 1)) s = (-hb) * om * (vv / (2 * hb * om) * (exp ((-om) * s) - 1)) - vv / 2 := by
  have hder : HasDerivAt (fun s ↦ vv / (2 * hb * om) * (exp ((-om) * s) - 1)) _ s :=
    (((hasDerivAt_id' _).const_mul (-om)).exp.sub_const 1).const_mul (vv / (2 * hb * om))
  rw [hder.deriv]
  field_simp
  ring

end SidebandAmplitudesForTunnellingThroughAn
